import Mathlib

/-!
# Vernier tuning of a laser with two ring resonators

A laser runs at the highest transmission peak of two lossless rings within a flat gain window. Each ring has evenly spaced Lorentzian resonances of full width at half maximum w, which a tuner shifts rigidly. Unshifted, both rings resonate at ν₀.

fa is ring 1's free spectral range and fa + d is ring 2's. y and z are the upward frequency shifts of rings 1 and 2; ring 2 is unshifted unless z appears. Channel n is ring 2's resonance number n, counted from ν₀; its partner in family j is ring 1's resonance number n + j (n and j are real in Lean). A pair's mismatch is its ring 1 frequency minus its ring 2 frequency. a is the mismatch divided by w, and u is twice the frequency offset from the pair's midpoint divided by w.
-/

open Real

namespace VernierTuningOfALaserWith

/-- The denominator (1 + (u − a)²)(1 + (u + a)²) of the product of two Lorentzians, one from each ring, equals (1 + u² + a²)² − 4a²u². -/
theorem lorentzian_pair_denominator_as_difference_of_squares (u a : ℝ) :
    (1 + (u - a) ^ 2) * (1 + (u + a) ^ 2) = (1 + u ^ 2 + a ^ 2) ^ 2 - 4 * a ^ 2 * u ^ 2 := by
  ring

/-- The denominator of the product of the two Lorentzians equals (u² + 1 − a²)² + 4a². -/
theorem lorentzian_pair_denominator_as_sum_of_squares (u a : ℝ) :
    (1 + (u - a) ^ 2) * (1 + (u + a) ^ 2) = (u ^ 2 + 1 - a ^ 2) ^ 2 + 4 * a ^ 2 := by
  ring

/-- With ring 1 shifted by y, the mismatch between its resonance n + j and channel n of ring 2 equals y + j·fa − n·d. This is stated for positive n and j. -/
theorem pair_mismatch_in_terms_of_family_and_channel (fa d y n j : ℝ) (hfa : 0 < fa) (hd : 0 < d) (hn : 0 < n) (hj : 0 < j) :
    y + (n + j) * fa - n * (fa + d) = y + j * fa - n * d := by
  ring

/-- The Vernier period, the reciprocal of 1/fa − 1/(fa + d), equals the product of the two free spectral ranges divided by their difference d. -/
theorem vernier_period_eq_product_over_difference_of_spacings (fa d : ℝ) (hfa : 0 < fa) (hd : 0 < d) (hne : 1 / fa - 1 / (fa + d) ≠ 0) :
    1 / (1 / fa - 1 / (fa + d)) = fa * (fa + d) / d := by
  grind

/-- For positive n, a jump in frequency from d/4 above channel n to d/4 below channel n + 1 equals the mean of the two free spectral ranges. -/
theorem channel_jump_eq_mean_free_spectral_range (fa d n : ℝ) (hfa : 0 < fa) (hd : 0 < d) (hn : 0 < n) :
    (n + 1) * (fa + d) - d / 4 - (n * (fa + d) + d / 4) = (fa + (fa + d)) / 2 := by
  ring

/-- The offset z + (fa + d)(y − z)/d from ν₀, at which the rings align in family 0 when (y − z)/d is a channel number, equals ((fa + d)·y − fa·z)/d. -/
theorem aligned_frequency_in_terms_of_both_ring_shifts (fa d y z : ℝ) (hfa : 0 < fa) (hd : 0 < d) :
    z + (fa + d) * (y - z) / d = ((fa + d) * y - fa * z) / d := by
  field_simp
  ring

end VernierTuningOfALaserWith
